import Mathlib

/-!
# Efficiency at maximum power of a low-dissipation Carnot cycle

A Carnot cycle runs between temperatures Ts (hot) and rr·Ts (cold); ec = 1 − rr is the Carnot efficiency. The hot isotherm (duration ta, absorbed heat Qhs) raises the system's entropy by dS; the cold one (tb, Qcs) restores it. The low-dissipation model assumes they produce entropies Sh/ta and Sc/tb. Aw = (1 − rr)·Ts·dS is the reversible work, tp the period, and Dw = Ts·(√Sh + √(rr·Sc))², so Dw/tp is the least lost work at that period. At maximum power the hot and cold durations are t1 and t2, with ratio xx = t2/t1. xs means xx, but √(Sc/Sh) in the last theorem.

The first theorem concerns a three-state master equation with detailed balance: u1, u2, u3 are populations divided by their Gibbs values; k1, k2, k3 are transition rate times the initial state's Gibbs probability for pairs 1–2, 1–3, 2–3.
-/

open Real

namespace EfficiencyAtMaximumPowerOfA

/-- For three states with detailed balance, the entropy production rate in units of k_B, −Σₙ ṗₙ ln uₙ with ṗₙ the rate of change of population n, equals the sum over pairs of states of k·(uₙ − uₘ)(ln uₙ − ln uₘ), where k is the coefficient of the pair. -/
theorem three_state_entropy_production_as_sum_over_pairs (k1 k2 k3 u1 u2 u3 : ℝ) (hk1 : 0 < k1) (hk2 : 0 < k2) (hk3 : 0 < k3) (hu1 : 0 < u1)
    (hu2 : 0 < u2) (hu3 : 0 < u3) :
    -((k1 * (u2 - u1) + k2 * (u3 - u1)) * log u1 + (k1 * (u1 - u2) + k3 * (u3 - u2)) * log u2 + (k2 * (u1 - u3) + k3 * (u2 - u3)) * log u3) = k1 * (u1 - u2) * (log u1 - log u2) + k2 * (u1 - u3) * (log u1 - log u3) + k3 * (u2 - u3) * (log u2 - log u3) := by
  ring

/-- The work per cycle, Qhs + Qcs, equals the Carnot efficiency times the heat absorbed from the hot bath, minus the cold temperature times the total entropy produced. -/
theorem work_eq_carnot_work_minus_dissipation (ta tb Sh Sc Ts dS rr Qcs Qhs : ℝ) (hta : 0 < ta) (htb : 0 < tb) (hSh : 0 < Sh)
    (hSc : 0 < Sc) (hTs : 0 < Ts) (hdS : 0 < dS) (hrr : 0 < rr)
    (eQcs : Qcs = (-rr) * Ts * (dS + Sc / tb)) (eQhs : Qhs = Ts * (dS - Sh / ta)) :
    Qhs + Qcs = (1 - rr) * Qhs - rr * Ts * (Sh / ta + Sc / tb) := by
  subst eQhs eQcs
  ring

/-- The mean power Aw/tp − Dw/tp² of an optimally divided period equals Aw²/(4·Dw) minus Dw times the square of 1/tp − Aw/(2·Dw). -/
theorem power_completed_square_in_inverse_period (tp Aw Dw : ℝ) (htp : 0 < tp) (hAw : 0 < Aw) (hDw : 0 < Dw) :
    Aw / tp - Dw / tp ^ 2 = Aw ^ 2 / (4 * Dw) - Dw * (1 / tp - Aw / (2 * Dw)) ^ 2 := by
  field_simp
  ring

/-- With the maximum-power durations t1 = 2·Sh·(1 + xx)/((1 − rr)·dS) and t2 = xx·t1, where xx = √(rr·Sc/Sh), the heats absorbed on the two isotherms add up to half the reversible work. -/
theorem work_at_max_power_is_half_reversible_work (Sh Sc Ts dS rr xx t1 t2 : ℝ) (hSh : 0 < Sh) (hSc : 0 < Sc) (hTs : 0 < Ts) (hdS : 0 < dS)
    (hrr : 0 < rr) (hne : (1 - rr) * Ts * dS ≠ 0) (hne1 : t1 ≠ 0) (hne2 : t2 ≠ 0)
    (exx : xx = √(rr * Sc / Sh)) (et1 : t1 = 2 * Ts * Sh * (1 + xx) / ((1 - rr) * Ts * dS))
    (et2 : t2 = xx * t1) :
    Ts * (dS - Sh / t1) + (-rr) * Ts * (dS + Sc / t2) = (1 - rr) * Ts * dS / 2 := by
  subst et2 et1 exx
  grind

/-- With the maximum-power duration t1, the heat absorbed from the hot bath is its reversible value Ts·dS times 1 − (1 − rr)/(2(1 + xx)). -/
theorem hot_heat_intake_at_max_power (Sh Sc Ts dS rr xx t1 : ℝ) (hSh : 0 < Sh) (hSc : 0 < Sc) (hTs : 0 < Ts) (hdS : 0 < dS)
    (hrr : 0 < rr) (hne : (1 - rr) * Ts * dS ≠ 0) (hne1 : t1 ≠ 0)
    (exx : xx = √(rr * Sc / Sh)) (et1 : t1 = 2 * Ts * Sh * (1 + xx) / ((1 - rr) * Ts * dS)) :
    Ts * (dS - Sh / t1) = Ts * dS * (1 - (1 - rr) / (2 * (1 + xx))) := by
  subst et1 exx
  field_simp

/-- At fixed Carnot efficiency ec, the derivative of the efficiency at maximum power, ec·(1 + xs)/(2(1 + xs) − ec), with respect to the cold-to-hot duration ratio xs is −ec²/(2(1 + xs) − ec)². -/
theorem deriv_efficiency_at_max_power_wrt_duration_ratio (xs ec : ℝ) (hxs : 0 < xs) (hec : 0 < ec) (hne : 2 * (1 + xs) - ec ≠ 0)
    (hne1 : (2 * (1 + xs) - ec) ^ 2 ≠ 0) :
    deriv (fun xs ↦ ec * (1 + xs) / (2 * (1 + xs) - ec)) xs = (-ec ^ 2) / (2 * (1 + xs) - ec) ^ 2 := by
  have hder : HasDerivAt (fun xs ↦ ec * (1 + xs) / (2 * (1 + xs) - ec)) _ xs :=
    (((hasDerivAt_id' _).const_add 1).const_mul ec).fun_div ((((hasDerivAt_id' _).const_add 1).const_mul 2).sub_const ec) hne
  rw [hder.deriv]
  ring

/-- The formula for the efficiency at maximum power, evaluated at a cold-to-hot duration ratio of zero, gives ec/(2 − ec). -/
theorem efficiency_formula_at_zero_duration_ratio (ec : ℝ) (hec : 0 < ec) (hne : 2 * (1 + 0) - ec ≠ 0) (hne1 : 2 - ec ≠ 0) :
    ec * (1 + 0) / (2 * (1 + 0) - ec) = ec / (2 - ec) := by
  ring

/-- For any fixed positive xs = √(Sc/Sh), the efficiency at maximum power, ec/(2 − ec/(1 + xs·√(1 − ec))), has derivative 1/2 with respect to the Carnot efficiency ec at ec = 0. -/
theorem efficiency_at_max_power_initial_slope_is_half (xs : ℝ) (hxs : 0 < xs) (hne : 2 - 0 / (1 + xs * √(1 - 0)) ≠ 0)
    (hne1 : 1 + xs * √(1 - 0) ≠ 0) :
    deriv (fun ec ↦ ec / (2 - ec / (1 + xs * √(1 - ec)))) 0 = 1 / 2 := by
  have hder : HasDerivAt (fun ec ↦ ec / (2 - ec / (1 + xs * √(1 - ec)))) _ 0 :=
    (hasDerivAt_id' _).fun_div (((hasDerivAt_id' _).fun_div (((((hasDerivAt_id' _).const_sub 1).sqrt (by positivity)).const_mul xs).const_add 1) (by positivity)).const_sub 2) (by positivity)
  rw [hder.deriv]
  ring

end EfficiencyAtMaximumPowerOfA
